import Mathlib

/-!
# Undetected errors in parity-protected SRAM words of two and three cells

An SRAM word of n cells, one of which stores a parity bit, is written correctly, held in standby and then read. Each cell flips, that is, ends in the state opposite to the written one, with the same probability x, independently of the other cells. Reading and parity checking add no errors. The parity check accepts the word when the number of flipped cells is even, which has probability (1 + (1 − 2x)ⁿ)/2. The word is correct only if no cell has flipped, which has probability (1 − x)ⁿ. The difference of these two expressions is the probability of an undetected error: the word is wrong but passes the check. The theorems simplify this difference for n = 2 and n = 3.
-/

open Real

namespace UndetectedErrorsInParityProtectedSram

/-- For a word of two cells, the formula for the probability of an undetected error reduces to x², the probability that both cells flip. -/
theorem undetected_error_probability_two_cells (x : ℝ) (hx : 0 < x) :
    (1 + (1 - 2 * x) ^ 2) / 2 - (1 - x) ^ 2 = x ^ 2 := by
  ring

/-- For a word of three cells, the formula for the probability of an undetected error reduces to 3x²(1 − x), the probability that exactly two of the three cells flip. -/
theorem undetected_error_probability_three_cells (x : ℝ) (hx : 0 < x) :
    (1 + (1 - 2 * x) ^ 3) / 2 - (1 - x) ^ 3 = 3 * x ^ 2 * (1 - x) := by
  ring

end UndetectedErrorsInParityProtectedSram
